import Mathlib

/-!
# Debye–Hückel screening and the passivation boundary of MO₃

An oxide MO₃ (M = W, Mo) dissolves as MO₄²⁻, each ion balanced by two monovalent cations, in a liquid that may contain a dissociated 1:1 salt. The pH of dissolution equilibrium, the passivation boundary, depends on the metalate's activity, treated in the Debye–Hückel model: a continuum solvent and Boltzmann-distributed ions, linearised in the potential.

Here u and w are the bulk number densities of metalate and salt, y is the reduced potential ψ = eφ/(k_BT), ls is the Bjerrum length, ks is the inverse screening length κ, ds is the closest distance d between ion centres, and z is the central ion's charge number. The model's reduced potential at distance ds is z·ls/(ds·(1 + ks·ds)). Finally, x = κd; the factor x/(1 + x)² enters the boundary's slope against the logarithm of metalate concentration. The quantities u, w, ls, ks, ds and x are positive.
-/

open Real

namespace DebyeHCkelScreeningAndThe

/-- The right side of the Poisson–Boltzmann equation for metalate, monovalent cations and salt anions has derivative 8π·ls·(3u + w) with respect to the reduced potential y at y = 0. This coefficient is κ², with 3u + w the ionic strength as a number density. -/
theorem linear_coefficient_of_poisson_boltzmann_source (ls u w : ℝ) (hls : 0 < ls) (hu : 0 < u) (hw : 0 < w) :
    deriv (fun y ↦ (-4) * π * ls * ((-2) * u * exp (2 * y) + (2 * u + w) * exp (-y) - w * exp y)) 0 = 8 * π * ls * (3 * u + w) := by
  have hder : HasDerivAt (fun y ↦ (-4) * π * ls * ((-2) * u * exp (2 * y) + (2 * u + w) * exp (-y) - w * exp y)) _ 0 :=
    (((((hasDerivAt_id' _).const_mul 2).exp.const_mul ((-2) * u)).fun_add ((hasDerivAt_id' _).fun_neg.exp.const_mul (2 * u + w))).fun_sub ((hasDerivAt_id' _).exp.const_mul w)).const_mul ((-4) * π * ls)
  rw [hder.deriv]
  simp
  ring

/-- At the distance of closest approach ds, the screened reduced potential minus that of the bare ion, z·ls/ds, equals −z·ls·ks/(1 + ks·ds). This difference is the reduced potential of the ion cloud. -/
theorem ion_cloud_potential_at_closest_approach (ks ls ds z : ℝ) (hks : 0 < ks) (hls : 0 < ls) (hds : 0 < ds) :
    z * ls / (ds * (1 + ks * ds)) - z * ls / ds = (-z) * ls * ks / (1 + ks * ds) := by
  field_simp
  ring

/-- For x = κd > 0, one quarter minus the factor x/(1 + x)² in the slope of the passivation boundary equals the square (1 − x)²/(4(1 + x)²). -/
theorem quarter_minus_slope_factor_eq_square (x : ℝ) (hx : 0 < x) :
    1 / 4 - x / (1 + x) ^ 2 = (1 - x) ^ 2 / (4 * (1 + x) ^ 2) := by
  field_simp
  ring

end DebyeHCkelScreeningAndThe
